import Mathlib

/-!
# Peltier heating of a radiating thermoelectric bar

A thermoelectric bar of length ls, cross-section ar and zero-current thermal conductivity ks lies between x = −ls/2 and x = ls/2 in an evacuated enclosure at temperature ta. A current carries the Peltier heat flow qs along +x; Joule heat is neglected. The side surface, at temperature tb, radiates the net flux em·(tb⁴ − ta⁴), where em is the emissivity times the Stefan–Boltzmann constant. The end faces do not radiate. Wires of total thermal conductance gs at each end connect that end to the enclosure.

For small temperature differences the side loss is linearised with the coefficient h = 4·em·ta³. Then ms = √(h·P/(ks·ar)), with P the perimeter of the cross-section. The temperature of the bar minus ta is taken proportional to sinh(ms·x), and thend is its value at the right end, x = ls/2.
-/

open Real

namespace PeltierHeatingOfARadiatingThermoelectric

/-- The derivative of the net radiated flux em·(tb⁴ − ta⁴) with respect to the surface temperature tb, taken at tb = ta, is 4·em·ta³. -/
theorem deriv_net_radiative_flux_at_enclosure_temperature (ta em : ℝ) (hta : 0 < ta) (hem : 0 < em) :
    deriv (fun tb ↦ em * (tb ^ 4 - ta ^ 4)) ta = 4 * em * ta ^ 3 := by
  have hder : HasDerivAt (fun tb ↦ em * (tb ^ 4 - ta ^ 4)) _ ta :=
    (((hasDerivAt_id' _).fun_pow 4).sub_const (ta ^ 4)).const_mul em
  rw [hder.deriv]
  ring

/-- For the given sinh temperature profile, the heat flow conducted from the right end back into the bar and the heat flow leaving through the wires there add up to the Peltier heat flow qs. -/
theorem sinh_profile_satisfies_right_end_heat_balance (ms ks ar gs qs ls thend : ℝ) (hms : 0 < ms) (hks : 0 < ks) (har : 0 < ar) (hgs : 0 < gs)
    (hqs : 0 < qs) (hls : 0 < ls)
    (ethend : thend = qs * sinh (ms * (ls / 2)) / (ks * ar * ms * cosh (ms * ls / 2) + gs * sinh (ms * ls / 2))) :
    ks * ar * deriv (fun x ↦ qs * sinh (ms * x) / (ks * ar * ms * cosh (ms * ls / 2) + gs * sinh (ms * ls / 2))) (ls / 2) + gs * thend = qs := by
  subst ethend
  have hder : HasDerivAt (fun x ↦ qs * sinh (ms * x) / (ks * ar * ms * cosh (ms * ls / 2) + gs * sinh (ms * ls / 2))) _ (ls / 2) :=
    (((hasDerivAt_id' _).const_mul ms).sinh.const_mul qs).div_const (ks * ar * ms * cosh (ms * ls / 2) + gs * sinh (ms * ls / 2))
  rw [hder.deriv]
  field_simp

/-- The temperature difference between the right and left ends, 2·thend, equals qs·ls/(ks·ar) divided by the sum of u/tanh u and gs·ls/(2·ks·ar), where u = ms·ls/2. -/
theorem end_to_end_temperature_difference_eq (ms ks ar gs qs ls thend : ℝ) (hms : 0 < ms) (hks : 0 < ks) (har : 0 < ar) (hgs : 0 < gs)
    (hqs : 0 < qs) (hls : 0 < ls)
    (ethend : thend = qs * sinh (ms * (ls / 2)) / (ks * ar * ms * cosh (ms * ls / 2) + gs * sinh (ms * ls / 2))) :
    2 * thend = qs * ls / (ks * ar) / (ms * ls / 2 / tanh (ms * ls / 2) + gs * ls / (2 * ks * ar)) := by
  subst ethend
  rw [Real.tanh_eq_sinh_div_cosh]
  field_simp

end PeltierHeatingOfARadiatingThermoelectric
